import Mathlib

/-!
# Logarithmic discretisation of a flat band: two low-order identities for the Wilson chain

An impurity couples with constant amplitude to a flat band [−D, D]. The band is cut at ±Dqᵐ (m = 0, 1, …), where q = 1/Λ and Λ > 1, and one state is kept per interval. These states have energies ξ₀x, with ξ₀ = D(1+q)/2 and x = ±qᵐ, and weights (1−q)qᵐ/2 in the orbital coupled to the impurity. The monic polynomials Pₙ(x) orthogonal under these weights, with squared norms hₙ, give a chain with hoppings tₙ = ξ₀√(hₙ₊₁/hₙ).

The symbols m2 = (1−q)/(1−q³) and m4 = (1−q)/(1−q⁵) are the second and fourth moments of x, and h2 = m4 − m2² is the squared norm of P₂(x) = x² − m2. These expressions are taken as hypotheses, along with q > 0 and nonzero denominators. Since h₀ = 1 and h₁ = m2, t₀²/D² equals (1+q)²·m2/4.
-/

open Real

namespace LogarithmicDiscretisationOfAFlatBand

/-- The values of P₂(x) = x² − m2 at x = 1 and x = 1/q are related to its squared norm h2 by (1−q)·P₂(1)·P₂(1/q) = q⁻²(1−q⁵)·h2. -/
theorem edge_value_product_of_second_polynomial (q m2 m4 h2 : ℝ) (hq : 0 < q) (hne : 1 - q ^ 3 ≠ 0) (hne1 : 1 - q ^ 5 ≠ 0)
    (em2 : m2 = (1 - q) / (1 - q ^ 3)) (em4 : m4 = (1 - q) / (1 - q ^ 5))
    (eh2 : h2 = m4 - m2 ^ 2) :
    (1 - q) * (1 ^ 2 - (1 - q) / (1 - q ^ 3)) * ((1 / q) ^ 2 - (1 - q) / (1 - q ^ 3)) = 1 / q ^ 2 * (1 - q ^ 5) * h2 := by
  subst eh2 em4 em2
  field_simp
  ring

/-- The squared first hopping in units of D², (1+q)²·m2/4, equals (1+q)²/[4(1+q+q²)]. -/
theorem first_hopping_squared_closed_form (q m2 : ℝ) (hq : 0 < q) (hne : 1 - q ^ 3 ≠ 0) (em2 : m2 = (1 - q) / (1 - q ^ 3)) :
    (1 + q) ^ 2 / 4 * m2 = (1 + q) ^ 2 / (4 * (1 + q + q ^ 2)) := by
  subst em2
  field_simp
  ring

end LogarithmicDiscretisationOfAFlatBand
